import Mathlib

/-!
# Floating-gate potential and saturation voltage of a floating-gate transistor

An n-channel floating-gate transistor has its source and body at zero potential. The floating gate carries the charge qf and has the potential vfs. Its constant capacitances are cg to the control gate (at potential vg), cd to the drain (at potential vd) and cr to the grounded nodes, including the channel's share.

The overdrive ov is the floating-gate potential minus the threshold voltage referred to the floating gate. The electrons drift with velocity μE/(1 + E/Eₛ) up to the lateral field E = Eₛ and with μEₛ/2 beyond it, where μ is the low-field mobility. The symbol a is the product EₛL, with L the length of channel from the source to the point where E = Eₛ. With the lateral term of Gauss's law neglected over this length, the channel potential at that point, the saturation voltage, is a·ov/(ov + a).
-/

open Real

namespace FloatingGatePotentialAndSaturationVoltage

/-- If the floating-gate potential is (cg·vg + cd·vd + qf)/(cg + cd + cr), the charges on the floating gate's three capacitances add up to qf. -/
theorem floating_gate_potential_satisfies_charge_balance (cg cd cr vg vd qf vfs : ℝ) (hcg : 0 < cg) (hcd : 0 < cd) (hcr : 0 < cr) (hvg : 0 < vg)
    (hvd : 0 < vd) (hqf : 0 < qf) (evfs : vfs = (cg * vg + cd * vd + qf) / (cg + cd + cr)) :
    cg * (vfs - vg) + cd * (vfs - vd) + cr * vfs = qf := by
  subst evfs
  field_simp
  ring

/-- The derivative of the saturation voltage a·ov/(ov + a) with respect to the overdrive ov, at constant a, is (a/(ov + a))². -/
theorem deriv_saturation_voltage_wrt_overdrive (a ov : ℝ) (ha : 0 < a) (hov : 0 < ov) :
    deriv (fun ov ↦ a * ov / (ov + a)) ov = (a / (ov + a)) ^ 2 := by
  have hder : HasDerivAt (fun ov ↦ a * ov / (ov + a)) _ ov :=
    ((hasDerivAt_id' _).const_mul a).fun_div ((hasDerivAt_id' _).add_const a) (by positivity)
  rw [hder.deriv]
  field_simp
  ring

end FloatingGatePotentialAndSaturationVoltage
